import Mathlib

/-!
# Single-mode multiphonon capture: the classical exponent and its first correction

A defect captures an electron through a weak, coordinate-independent coupling, treated in first order. One harmonic mode, initially in equilibrium at temperature T, is displaced by the capture and keeps its angular frequency ω. Here x = ħω/(k_B T), s is the Huang–Rhys factor (relaxation energy divided by ħω), and q is the number of phonons released. All three are taken as positive reals.

The capture rate is proportional to the Franck–Condon weight F. In the classical limit (x → 0 with sx and qx fixed),

ln F ≈ qx/2 − s·tanh(x/4) − q²·sinh(x/2)/(2s) + ½·ln[sinh(x/2)/(2πs)] + (u⁴ − 6u² + 3)/(24z),

where z = s/sinh(x/2) and u² = q²/z. The leading order in x gives the classical weight F_cl, and the next terms give the correction δ = ln(F/F_cl). The theorems are algebraic steps that collect the terms of this expansion.
-/

open Real

namespace SingleModeMultiphononCaptureTheClassical

/-- The leading-order terms qx/2 − sx/4 − q²x/(4s) of ln F combine into −(q − s)²x/(4s), the exponent of the classical weight. -/
theorem classical_exponent_terms_form_square (x s q : ℝ) (hx : 0 < x) (hs : 0 < s) (hq : 0 < q) :
    q * x / 2 - s * x / 4 - q ^ 2 * x / (4 * s) = (-(q - s) ^ 2) * x / (4 * s) := by
  field_simp
  ring

/-- The next-order contributions of the tanh, sinh and ln sinh terms of ln F, plus its last term taken at z = 2s/x and u² = q²x/(2s), sum to x/(16s) + (s² − 3q²)x²/(48s²) + (q² − s²)²x³/(192s³). -/
theorem first_correction_grouped_by_powers_of_x (x s q : ℝ) (hx : 0 < x) (hs : 0 < s) (hq : 0 < q) :
    s * x ^ 3 / 192 - q ^ 2 * x ^ 3 / (96 * s) + x ^ 2 / 48 + x / (48 * s) * (q ^ 4 * x ^ 2 / (4 * s ^ 2) - 3 * q ^ 2 * x / s + 3) = x / (16 * s) + (s ^ 2 - 3 * q ^ 2) * x ^ 2 / (48 * s ^ 2) + (q ^ 2 - s ^ 2) ^ 2 * x ^ 3 / (192 * s ^ 3) := by
  field_simp
  ring

end SingleModeMultiphononCaptureTheClassical
